import Mathlib

/-!
# Activities in a regular InGaN solution and the ammonia cracking coefficient

A homogeneous, unstrained alloy InₓGa₁₋ₓN is in equilibrium with a gas containing metal vapour, ammonia and hydrogen. It is modelled as a regular solution of n1 moles of InN and n2 moles of GaN, with InN fraction x = n1/(n1 + n2). The parameter ws = Ω/RT is the interaction energy divided by the gas constant times temperature. The Gibbs energy of mixing Φ is given by

Φ/RT = n1 ln x + n2 ln(1 − x) + ws·n1·n2/(n1 + n2).

Its derivative with respect to a component's amount is the logarithm of that component's activity; log denotes ln.

If a fraction f of the supplied ammonia cracks before reaching the surface, it yields 3f/(2(1 − f)) moles of hydrogen per mole of surviving ammonia. This ratio is the cracking coefficient cs. The quantities n1, n2, x, ws and cs are taken positive.
-/

open Real

namespace ActivitiesInARegularInganSolution

/-- The derivative of Φ/RT with respect to the amount of InN, n1, at fixed n2 is ln x + ws·(1 − x)², where x = n1/(n1 + n2). This is the logarithm of the InN activity. -/
theorem log_inn_activity_from_mixing_energy (ws n1 n2 : ℝ) (hws : 0 < ws) (hn1 : 0 < n1) (hn2 : 0 < n2) :
    deriv (fun n1 ↦ n1 * log (n1 / (n1 + n2)) + n2 * log (n2 / (n1 + n2)) + ws * n1 * n2 / (n1 + n2)) n1 = log (n1 / (n1 + n2)) + ws * (1 - n1 / (n1 + n2)) ^ 2 := by
  have hder : HasDerivAt (fun n1 ↦ n1 * log (n1 / (n1 + n2)) + n2 * log (n2 / (n1 + n2)) + ws * n1 * n2 / (n1 + n2)) _ n1 :=
    (((hasDerivAt_id' _).fun_mul (((hasDerivAt_id' _).fun_div ((hasDerivAt_id' _).add_const n2) (by positivity)).log (by positivity))).fun_add ((((hasDerivAt_const _ n2).fun_div ((hasDerivAt_id' _).add_const n2) (by positivity)).log (by positivity)).const_mul n2)).fun_add ((((hasDerivAt_id' _).const_mul ws).mul_const n2).fun_div ((hasDerivAt_id' _).add_const n2) (by positivity))
  rw [hder.deriv]
  field_simp
  ring

/-- The derivative of Φ/RT with respect to the amount of GaN, n2, at fixed n1 is ln(1 − x) + ws·x², where x = n1/(n1 + n2). This is the logarithm of the GaN activity. -/
theorem log_gan_activity_from_mixing_energy (ws n1 n2 : ℝ) (hws : 0 < ws) (hn1 : 0 < n1) (hn2 : 0 < n2) :
    deriv (fun n2 ↦ n1 * log (n1 / (n1 + n2)) + n2 * log (n2 / (n1 + n2)) + ws * n1 * n2 / (n1 + n2)) n2 = log (1 - n1 / (n1 + n2)) + ws * (n1 / (n1 + n2)) ^ 2 := by
  have hder : HasDerivAt (fun n2 ↦ n1 * log (n1 / (n1 + n2)) + n2 * log (n2 / (n1 + n2)) + ws * n1 * n2 / (n1 + n2)) _ n2 :=
    (((((hasDerivAt_const _ n1).fun_div ((hasDerivAt_id' _).const_add n1) (by positivity)).log (by positivity)).const_mul n1).fun_add ((hasDerivAt_id' _).fun_mul (((hasDerivAt_id' _).fun_div ((hasDerivAt_id' _).const_add n1) (by positivity)).log (by positivity)))).fun_add (((hasDerivAt_id' _).const_mul (ws * n1)).fun_div ((hasDerivAt_id' _).const_add n1) (by positivity))
  rw [hder.deriv]
  field_simp
  ring

/-- The logarithm of the InN activity, ln x + ws·(1 − x)², has the derivative (1 − 2·ws·x·(1 − x))/x with respect to the InN fraction x. -/
theorem slope_of_log_inn_activity (x ws : ℝ) (hx : 0 < x) (hws : 0 < ws) :
    deriv (fun x ↦ log x + ws * (1 - x) ^ 2) x = (1 - 2 * ws * x * (1 - x)) / x := by
  have hder : HasDerivAt (fun x ↦ log x + ws * (1 - x) ^ 2) _ x :=
    ((hasDerivAt_id' _).log (by positivity)).fun_add ((((hasDerivAt_id' _).const_sub 1).fun_pow 2).const_mul ws)
  rw [hder.deriv]
  field_simp
  ring

/-- For the cracked ammonia fraction f = 2·cs/(3 + 2·cs), with f ≠ 1, the cracking coefficient 3f/(2(1 − f)) equals cs. -/
theorem cracked_fraction_for_given_cracking_coefficient (cs : ℝ) (hcs : 0 < cs) (hne : 2 * (1 - 2 * cs / (3 + 2 * cs)) ≠ 0) :
    3 * (2 * cs / (3 + 2 * cs)) / (2 * (1 - 2 * cs / (3 + 2 * cs))) = cs := by
  field_simp
  ring

end ActivitiesInARegularInganSolution
